import Mathlib

/-!
# Gallium segregation in freezing germanium: Laplace transforms of the initial transient

A flat front freezes a germanium melt at constant speed v. The melt is unstirred and semi-infinite, with initially uniform gallium concentration C₀ and gallium diffusivity D. Solid and melt have equal densities, and gallium does not diffuse in the solid. The constant segregation coefficient k is the ratio of the gallium concentration in the solid, C_S, to that in the melt, C_L, both taken at the front.

Progress is measured by s = vx/D, where x is the length of crystal grown. The Laplace variable belonging to s is p, and q = √(p + 1/4), so p = q² − 1/4 = (q − 1/2)(q + 1/2). The relative gallium excess of the melt at the front, C_L/C₀ − 1, has the transform (1 − k)/[p(q + k − 1/2)].
-/

open Real

namespace GalliumSegregationInFreezingGermaniumLaplace

/-- The transform of the relative gallium excess in the melt at the front, divided by 1 − k, splits into three partial fractions in q. -/
theorem front_excess_transform_partial_fractions (k q : ℝ) (hk : 0 < k) (hq : 0 < q)
    (hne : (q - 1 / 2) * (q + 1 / 2) * (q + k - 1 / 2) ≠ 0) (hne1 : k * (q - 1 / 2) ≠ 0)
    (hne2 : (1 - k) * (q + 1 / 2) ≠ 0) (hne3 : k * (1 - k) * (q + k - 1 / 2) ≠ 0) :
    1 / ((q - 1 / 2) * (q + 1 / 2) * (q + k - 1 / 2)) = 1 / (k * (q - 1 / 2)) + 1 / ((1 - k) * (q + 1 / 2)) - 1 / (k * (1 - k) * (q + k - 1 / 2)) := by
  grind

/-- The transform of the relative gallium shortfall in the solid, 1 − C_S/C₀, written as (1 − k)/p minus k times the transform of the melt excess at the front, simplifies to (1 − k)/[(q + 1/2)(q + k − 1/2)]. -/
theorem solid_shortfall_transform_simplified (k q : ℝ) (hk : 0 < k) (hq : 0 < q) (hne : q ^ 2 - 1 / 4 ≠ 0) (hne1 : q + k - 1 / 2 ≠ 0)
    (hne2 : (q + 1 / 2) * (q + k - 1 / 2) ≠ 0) :
    (1 - k) / (q ^ 2 - 1 / 4) * (1 - k / (q + k - 1 / 2)) = (1 - k) / ((q + 1 / 2) * (q + k - 1 / 2)) := by
  grind

end GalliumSegregationInFreezingGermaniumLaplace
